# In the space group Cm, C-centring places an a-glide plane midway between neighbouring mirrors

A point is described here by its fractional coordinates $(x,y,z)$, and a symmetry operation is a map on such triples. No cell lengths or angles enter. In a monoclinic cell with unique axis b, that axis is perpendicular to the other two, so $y\mapsto 2c-y$ at fixed $x,z$ is a true reflection in the plane $y=c$, even when the cell is oblique in the plane.

The mirror $M(x,y,z)=(x,-y,z)$ followed by the centring translation $(\tfrac12,\tfrac12,0)$ is an a-glide at $y=\tfrac14$. In the whole group, mirrors lie at $y=k/2$ and a-glides at $y=k/2+\tfrac14$, with $k$ an integer.

## The glide at y = 1/4 and the two families of planes

The composite is
$$S(x,y,z)=(x+\tfrac12,\ \tfrac12-y,\ z).$$
A fixed point would need $x=x+\tfrac12$, so there is none. Since $\tfrac12-y=\tfrac14$ exactly when $y=\tfrac14$, that plane is preserved. Applying $S$ twice gives $(x+1,\ \tfrac12-(\tfrac12-y),\ z)=(x+1,y,z)$.

For the whole group, let
$$G(x,y,z)=(x+a,\ 2c-y,\ z+b),$$
where the numbers $a,b$ are shifts along $x$ and $z$. A C-centred lattice vector is $t=(m+\tfrac j2,\ n+\tfrac j2,\ l)$ with integer $m,n,l,j$. An operation of Cm is translation by $t$, or $M$ followed by it.

A translation cannot equal $G$: the images of $(0,0,0)$ and $(0,1,0)$ would require $2c=t_y$ and $2c-1=t_y+1$. The other type sends $(x,y,z)$ to $(x+t_x,\,-y+t_y,\,z+t_z)$, which equals $G$ exactly when $a=t_x$, $2c=t_y$, $b=t_z$. Two cases remain:

- If $j=2i$, then $c=(n+i)/2$ and $a=m+i$.
- If $j=2i+1$, then $c=(n+i)/2+\tfrac14$ and $a=m+i+\tfrac12$.

In both, $b=l$. Conversely, $j=0$ and $j=1$ realise every member of the two families. Shift $(0,0)$ selects the first family, and $(\tfrac12,0)$ the second. An a-glide at $i/2+\tfrac14$ lies between $k/2$ and $(k+1)/2$ only if $2k<2i+1<2k+2$, hence $i=k$.

The same calculation with body centring $(\tfrac12,\tfrac12,\tfrac12)$ gives $(x+\tfrac12,\tfrac12-y,z+\tfrac12)$, an n-glide at $y=\tfrac14$.

## Operations as maps on fractional coordinates

In Lean 4 with Mathlib:

```lean
import Mathlib

namespace CentringGlidePlanes

noncomputable section
```

Points and vectors share one type, a nested triple: `p.1`, `p.2.1` and `p.2.2` are $x$, $y$ and $z$.

```lean
/-- A point or a vector in fractional coordinates (x, y, z) of the unit cell. -/
abbrev Point := ℝ × ℝ × ℝ

/-- Translation by the vector `t`. -/
def translate (t p : Point) : Point := (p.1 + t.1, p.2.1 + t.2.1, p.2.2 + t.2.2)

/-- The mirror operation (x, -y, z). -/
def mirror (p : Point) : Point := (p.1, -p.2.1, p.2.2)
```

The map $G$ is `glide c a b`. It includes pure mirrors, as the case of zero shift.

```lean
/-- Reflection in the plane y = c followed by the in-plane shift (a, 0, b). -/
def glide (c a b : ℝ) (p : Point) : Point := (p.1 + a, 2 * c - p.2.1, p.2.2 + b)

/-- The C-centred lattice: integer vectors plus integer multiples of (1/2, 1/2, 0). -/
def CLattice : Set Point :=
  {t | ∃ m n l j : ℤ, t = ((m : ℝ) + (j : ℝ) / 2, (n : ℝ) + (j : ℝ) / 2, (l : ℝ))}
```

The predicate `IsCm` defines the group by its list of operations, for an ideal infinite crystal.

```lean
/-- The operations of the space group Cm: lattice translations, and the mirror followed by
a lattice translation. -/
def IsCm (f : Point → Point) : Prop :=
  ∃ t ∈ CLattice, f = translate t ∨ f = translate t ∘ mirror

/-- The mirror (x, -y, z) followed by the C-centring translation (1/2, 1/2, 0). -/
def centredMirror : Point → Point := translate (1 / 2, 1 / 2, 0) ∘ mirror
```

## Closure of the operations

Lattice vectors add componentwise. The mirror sends $n+\tfrac j2$ to $(-n-j)+\tfrac j2$, which has the required form again.

```lean
/-- The sum of two vectors of the C-centred lattice is a lattice vector. -/
theorem translate_mem {t s : Point} (ht : t ∈ CLattice) (hs : s ∈ CLattice) :
    translate t s ∈ CLattice := by
  obtain ⟨m, n, l, j, rfl⟩ := ht
  obtain ⟨m', n', l', j', rfl⟩ := hs
  refine ⟨m + m', n + n', l + l', j + j', ?_⟩
  refine Prod.ext ?_ (Prod.ext ?_ ?_) <;> simp only [translate] <;> push_cast <;> ring

/-- The mirror maps the C-centred lattice into itself. -/
theorem mirror_mem {t : Point} (ht : t ∈ CLattice) : mirror t ∈ CLattice := by
  obtain ⟨m, n, l, j, rfl⟩ := ht
  refine ⟨m, -n - j, l, j, ?_⟩
  refine Prod.ext ?_ (Prod.ext ?_ ?_) <;> simp only [mirror]
  push_cast
  ring
```

Composition has four cases. When a mirror stands to the left of a translation by $s$, moving it past replaces $s$ by $Ms$.

```lean
/-- Two operations of Cm carried out in succession give an operation of Cm. -/
theorem IsCm.comp {f g : Point → Point} (hf : IsCm f) (hg : IsCm g) : IsCm (f ∘ g) := by
  obtain ⟨t, ht, rfl | rfl⟩ := hf <;> obtain ⟨s, hs, rfl | rfl⟩ := hg
  · refine ⟨translate t s, translate_mem ht hs, Or.inl ?_⟩
    funext p
    refine Prod.ext ?_ (Prod.ext ?_ ?_) <;>
      simp only [translate, Function.comp_apply] <;> ring
  · refine ⟨translate t s, translate_mem ht hs, Or.inr ?_⟩
    funext p
    refine Prod.ext ?_ (Prod.ext ?_ ?_) <;>
      simp only [translate, mirror, Function.comp_apply] <;> ring
  -- moving the mirror past a translation reflects the translation vector
  · refine ⟨translate t (mirror s), translate_mem ht (mirror_mem hs), Or.inr ?_⟩
    funext p
    refine Prod.ext ?_ (Prod.ext ?_ ?_) <;>
      simp only [translate, mirror, Function.comp_apply] <;> ring
  · refine ⟨translate t (mirror s), translate_mem ht (mirror_mem hs), Or.inl ?_⟩
    funext p
    refine Prod.ext ?_ (Prod.ext ?_ ?_) <;>
      simp only [translate, mirror, Function.comp_apply] <;> ring
```

The inverse uses $-t$, reflected when the operation contains the mirror.

```lean
/-- Every operation of Cm has a two-sided inverse that is again an operation of Cm. -/
theorem IsCm.exists_inverse {f : Point → Point} (hf : IsCm f) :
    ∃ g, IsCm g ∧ g ∘ f = id ∧ f ∘ g = id := by
  obtain ⟨t, ht, hft⟩ := hf
  have hneg : ((-t.1, -t.2.1, -t.2.2) : Point) ∈ CLattice := by
    obtain ⟨m, n, l, j, rfl⟩ := ht
    refine ⟨-m, -n, -l, -j, ?_⟩
    refine Prod.ext ?_ (Prod.ext ?_ ?_) <;> push_cast <;> ring
  rcases hft with rfl | rfl
  · refine ⟨translate (-t.1, -t.2.1, -t.2.2), ⟨_, hneg, Or.inl rfl⟩, ?_, ?_⟩ <;>
      funext p <;> refine Prod.ext ?_ (Prod.ext ?_ ?_) <;>
      simp only [translate, Function.comp_apply, id_eq] <;> ring
  · refine ⟨translate (mirror (-t.1, -t.2.1, -t.2.2)) ∘ mirror,
      ⟨_, mirror_mem hneg, Or.inr rfl⟩, ?_, ?_⟩ <;>
      funext p <;> refine Prod.ext ?_ (Prod.ext ?_ ?_) <;>
      simp only [translate, mirror, Function.comp_apply, id_eq] <;> ring
```

## Locating the glides and mirrors

The four parts of the next theorem are the coordinate calculations for $S$; the absence of fixed points comes from the $x$ coordinate alone.

```lean
/-- The centred mirror is the reflection in y = 1/4 followed by the shift (1/2, 0, 0). It has no
fixed point, preserves the plane y = 1/4, and its square is the translation by (1, 0, 0). -/
theorem centredMirror_is_aGlide :
    centredMirror = glide (1 / 4) (1 / 2) 0 ∧
    (∀ p, centredMirror p ≠ p) ∧
    (∀ p, (centredMirror p).2.1 = 1 / 4 ↔ p.2.1 = 1 / 4) ∧
    centredMirror ∘ centredMirror = translate (1, 0, 0) := by
  refine ⟨?_, ?_, ?_, ?_⟩
  · funext p
    refine Prod.ext ?_ (Prod.ext ?_ ?_) <;>
      simp only [centredMirror, glide, translate, mirror, Function.comp_apply]
    ring
  · intro p h
    -- the x coordinate always advances by one half
    have hx := congrArg Prod.fst h
    simp only [centredMirror, translate, mirror, Function.comp_apply] at hx
    linarith
  · intro p
    simp only [centredMirror, translate, mirror, Function.comp_apply]
    constructor <;> intro h <;> linarith
  · funext p
    refine Prod.ext ?_ (Prod.ext ?_ ?_) <;>
      simp only [centredMirror, translate, mirror, Function.comp_apply] <;> ring
```

In the classification, `congrFun` evaluates both maps at chosen points, and `Int.even_or_odd'` splits on the parity of $j$. The reverse direction supplies the lattice vector explicitly.

```lean
/-- A reflection in y = c with in-plane shift (a, b) belongs to Cm exactly when either c is a
multiple of 1/2 and the shift is integral, or c is 1/4 plus such a multiple and the shift is
integral up to an extra 1/2 along x. -/
theorem isCm_glide_iff (c a b : ℝ) :
    IsCm (glide c a b) ↔
      (∃ k m l : ℤ, c = (k : ℝ) / 2 ∧ a = (m : ℝ) ∧ b = (l : ℝ)) ∨
      (∃ k m l : ℤ, c = (k : ℝ) / 2 + 1 / 4 ∧ a = (m : ℝ) + 1 / 2 ∧ b = (l : ℝ)) := by
  constructor
  · rintro ⟨t, ⟨m, n, l, j, rfl⟩, h | h⟩
    · -- a pure translation cannot reverse the y axis
      have h0 := congrFun h (0, 0, 0)
      have h1 := congrFun h (0, 1, 0)
      simp only [glide, translate, Prod.mk.injEq] at h0 h1
      exfalso
      linarith [h0.2.1, h1.2.1]
    · have h0 := congrFun h (0, 0, 0)
      simp only [glide, translate, mirror, Function.comp_apply, Prod.mk.injEq] at h0
      obtain ⟨ha, hc, hb⟩ := h0
      -- the parity of the number of centring vectors decides the family
      obtain ⟨i, hi | hi⟩ := Int.even_or_odd' j
      · subst hi
        push_cast at ha hc
        exact Or.inl ⟨n + i, m + i, l, by push_cast; linarith, by push_cast; linarith,
          by linarith⟩
      · subst hi
        push_cast at ha hc
        exact Or.inr ⟨n + i, m + i, l, by push_cast; linarith, by push_cast; linarith,
          by linarith⟩
  · rintro (⟨k, m, l, rfl, rfl, rfl⟩ | ⟨k, m, l, rfl, rfl, rfl⟩)
    · refine ⟨_, ⟨m, k, l, 0, rfl⟩, Or.inr ?_⟩
      funext p
      refine Prod.ext ?_ (Prod.ext ?_ ?_) <;>
        simp only [glide, translate, mirror, Function.comp_apply] <;> push_cast <;> ring
    · refine ⟨_, ⟨m, k, l, 1, rfl⟩, Or.inr ?_⟩
      funext p
      refine Prod.ext ?_ (Prod.ext ?_ ?_) <;>
        simp only [glide, translate, mirror, Function.comp_apply] <;> push_cast <;> ring
```

Specialising the shift leaves one family each time, because the other would make an odd integer equal to an even one; `omega` closes that case.

```lean
/-- The pure mirror planes of Cm are the planes y = k/2 with k an integer. -/
theorem isCm_mirror_iff (c : ℝ) : IsCm (glide c 0 0) ↔ ∃ k : ℤ, c = (k : ℝ) / 2 := by
  rw [isCm_glide_iff]
  constructor
  · rintro (⟨k, m, l, hc, -, -⟩ | ⟨k, m, l, -, ha, -⟩)
    · exact ⟨k, hc⟩
    · have h : (2 * (m : ℝ) + 1) = 0 := by linarith
      have h' : 2 * m + 1 = 0 := by exact_mod_cast h
      omega
  · rintro ⟨k, hc⟩
    exact Or.inl ⟨k, 0, 0, hc, by norm_num, by norm_num⟩

/-- The planes of Cm with glide vector (1/2, 0, 0) are the planes y = k/2 + 1/4 with k an integer.
-/
theorem isCm_aGlide_iff (c : ℝ) :
    IsCm (glide c (1 / 2) 0) ↔ ∃ k : ℤ, c = (k : ℝ) / 2 + 1 / 4 := by
  rw [isCm_glide_iff]
  constructor
  · rintro (⟨k, m, l, -, ha, -⟩ | ⟨k, m, l, hc, -, -⟩)
    · have h : 2 * (m : ℝ) = 1 := by linarith
      have h' : 2 * m = 1 := by exact_mod_cast h
      omega
    · exact ⟨k, hc⟩
  · rintro ⟨k, hc⟩
    exact Or.inr ⟨k, 0, 0, hc, by norm_num, by norm_num⟩
```

Uniqueness turns the real inequalities into integer ones, which force $i=k$.

```lean
/-- Between the planes y = k/2 and y = (k+1)/2 there is exactly one a-glide plane of Cm. -/
theorem existsUnique_aGlide_between (k : ℤ) :
    ∃! c : ℝ, (k : ℝ) / 2 < c ∧ c < ((k : ℝ) + 1) / 2 ∧ IsCm (glide c (1 / 2) 0) := by
  refine ⟨(k : ℝ) / 2 + 1 / 4,
    ⟨by linarith, by linarith, (isCm_aGlide_iff _).2 ⟨k, rfl⟩⟩, ?_⟩
  rintro c ⟨h1, h2, h3⟩
  obtain ⟨i, rfl⟩ := (isCm_aGlide_iff c).1 h3
  have e1 : 2 * (k : ℝ) < 2 * (i : ℝ) + 1 := by linarith
  have e2 : 2 * (i : ℝ) + 1 < 2 * (k : ℝ) + 2 := by linarith
  have f1 : 2 * k < 2 * i + 1 := by exact_mod_cast e1
  have f2 : 2 * i + 1 < 2 * k + 2 := by exact_mod_cast e2
  have hik : i = k := by omega
  rw [hik]

end

end CentringGlidePlanes
```

```lean
#print axioms CentringGlidePlanes.IsCm.comp
#print axioms CentringGlidePlanes.centredMirror_is_aGlide
#print axioms CentringGlidePlanes.isCm_mirror_iff
#print axioms CentringGlidePlanes.existsUnique_aGlide_between
```

```
'CentringGlidePlanes.IsCm.comp' depends on axioms: [propext, Classical.choice, Quot.sound]
'CentringGlidePlanes.centredMirror_is_aGlide' depends on axioms: [propext, Classical.choice, Quot.sound]
'CentringGlidePlanes.isCm_mirror_iff' depends on axioms: [propext, Classical.choice, Quot.sound]
'CentringGlidePlanes.existsUnique_aGlide_between' depends on axioms: [propext, Classical.choice, Quot.sound]
```

## Glides in symmetry code and structure factors

A program that holds a glide reflection as a matrix and a translation can recover the glide vector by squaring the operation and halving the resulting translation. For $S$ this gives $(\tfrac12,0,0)$. The rest of the translation part of $S$, $(0,\tfrac12,0)$, is twice the plane's offset from the origin.

In a structure-factor calculation for an ideal crystal, C-centring contributes the factor $1+e^{i\pi(h+k)}$, where $h,k,l$ are now the reflection indices. It vanishes for odd $h+k$, so the a-glide's condition, $h$ even for $h0l$, adds no further absences.
